import Mathlib

/-!
# Seed density and coverage of crystals in an amorphous germanium film

Crystals grow from point seeds placed independently and uniformly on a flat substrate at time zero; none form later. Crystalline and amorphous surfaces advance along their normals at constant speeds, the crystalline one faster, and buried amorphous material stays amorphous. H is the amorphous thickness read on a gauge, and P is the height of the crystal tops above the amorphous surface. The crystalline fraction of the projected area is X = 1 − exp(−b H²), where b = πN((1 + P/H)² − 1) and N is the number of seeds per substrate area. The true thickness is (1 + ep)H, and x stands for b H² = −ln(1 − X). For a fit of b to two films, a1 and a2 are the squared thicknesses, u1 and u2 the measured values of −ln(1 − X), and g1 and g2 their inverse variances, used as fixed weights.
-/

open Real

namespace SeedDensityAndCoverageOfCrystals

/-- For the weighted fit of a line through the origin to two films, the squared derivatives of the fitted slope with respect to u1 and u2, each divided by its weight, add up to 1/(g1 a1² + g2 a2²). -/
theorem variance_of_weighted_fit_two_films (a1 a2 u1 u2 g1 g2 : ℝ) (ha1 : 0 < a1) (ha2 : 0 < a2) (hu1 : 0 < u1) (hu2 : 0 < u2)
    (hg1 : 0 < g1) (hg2 : 0 < g2) :
    (deriv (fun u1 ↦ (g1 * a1 * u1 + g2 * a2 * u2) / (g1 * a1 ^ 2 + g2 * a2 ^ 2)) u1) ^ 2 / g1 + (deriv (fun u2 ↦ (g1 * a1 * u1 + g2 * a2 * u2) / (g1 * a1 ^ 2 + g2 * a2 ^ 2)) u2) ^ 2 / g2 = 1 / (g1 * a1 ^ 2 + g2 * a2 ^ 2) := by
  have hder1 : HasDerivAt (fun u1 ↦ (g1 * a1 * u1 + g2 * a2 * u2) / (g1 * a1 ^ 2 + g2 * a2 ^ 2)) _ u1 :=
    (((hasDerivAt_id' _).const_mul (g1 * a1)).add_const (g2 * a2 * u2)).div_const (g1 * a1 ^ 2 + g2 * a2 ^ 2)
  have hder2 : HasDerivAt (fun u2 ↦ (g1 * a1 * u1 + g2 * a2 * u2) / (g1 * a1 ^ 2 + g2 * a2 ^ 2)) _ u2 :=
    (((hasDerivAt_id' _).const_mul (g2 * a2)).const_add (g1 * a1 * u1)).div_const (g1 * a1 ^ 2 + g2 * a2 ^ 2)
  rw [hder1.deriv, hder2.deriv]
  field_simp

/-- The seed density b/(π((1 + P/H)² − 1)) equals b H²/(π P (P + 2H)). -/
theorem seed_density_from_thickness_and_protrusion (b H P : ℝ) (hb : 0 < b) (hH : 0 < H) (hP : 0 < P) (hne : π * ((1 + P / H) ^ 2 - 1) ≠ 0) :
    b / (π * ((1 + P / H) ^ 2 - 1)) = b * H ^ 2 / (π * P * (P + 2 * H)) := by
  grind

/-- With b divided by (1 + ep)² and H multiplied by 1 + ep, the logarithm of the seed density has the derivative −2/(2 + P/H) with respect to ep at ep = 0. -/
theorem log_seed_density_deriv_gauge_error (b H P : ℝ) (hb : 0 < b) (hH : 0 < H) (hP : 0 < P)
    (hne : (1 + 0) ^ 2 * π * ((1 + P / (H * (1 + 0))) ^ 2 - 1) ≠ 0) (hne1 : H * (1 + 0) ≠ 0) :
    deriv (fun ep ↦ log (b / ((1 + ep) ^ 2 * π * ((1 + P / (H * (1 + ep))) ^ 2 - 1)))) 0 = (-2) / (2 + P / H) := by
  have hder : HasDerivAt (fun ep ↦ log (b / ((1 + ep) ^ 2 * π * ((1 + P / (H * (1 + ep))) ^ 2 - 1)))) _ 0 :=
    ((hasDerivAt_const _ b).fun_div (((((hasDerivAt_id' _).const_add 1).fun_pow 2).mul_const π).fun_mul (((((hasDerivAt_const _ P).fun_div (((hasDerivAt_id' _).const_add 1).const_mul H) (by positivity)).const_add 1).fun_pow 2).sub_const 1)) (by positivity)).log (by positivity)
  rw [hder.deriv]
  grind

/-- The derivative of the crystalline fraction with respect to b, multiplied by b, equals b H² exp(−b H²). -/
theorem coverage_response_to_relative_change_of_b (b H : ℝ) (hb : 0 < b) (hH : 0 < H) :
    b * deriv (fun b ↦ 1 - exp ((-b) * H ^ 2)) b = b * H ^ 2 * exp ((-b) * H ^ 2) := by
  have hder : HasDerivAt (fun b ↦ 1 - exp ((-b) * H ^ 2)) _ b :=
    ((hasDerivAt_id' _).fun_neg.mul_const (H ^ 2)).exp.const_sub 1
  rw [hder.deriv]
  ring

/-- The factor exp(x)/x, which multiplies the coverage uncertainty to give the relative uncertainty of b from a single film, has the derivative exp(x)(x − 1)/x² with respect to x. -/
theorem deriv_exp_div_self (x : ℝ) (hx : 0 < x) :
    deriv (fun x ↦ exp x / x) x = exp x * (x - 1) / x ^ 2 := by
  have hder : HasDerivAt (fun x ↦ exp x / x) _ x :=
    (hasDerivAt_id' _).exp.fun_div (hasDerivAt_id' _) (by positivity)
  rw [hder.deriv]
  ring

end SeedDensityAndCoverageOfCrystals
